import Mathlib

/-!
# Germanium between chloride gas and SiGe solid: a nearest-neighbour bond model

A Si₁₋ₓGeₓ crystal on the diamond lattice exchanges atoms with an ideal gas at temperature T through Ge(s) + SiCl₂ ⇌ Si(s) + GeCl₂, with equilibrium constant K. Its Gibbs energy is a sum of nearest-neighbour bond terms, and each site holds Ge independently with probability x.

The molar Si–Si, Ge–Ge and Si–Ge bond terms are eS, eG and eSG, and ew = eSG − (eS + eG)/2. Of a site's four neighbours, m are Ge. With R the gas constant, u = 4·ew/(RT), and lam = p(GeCl₂)/(K·p(SiCl₂)), where p denotes partial pressure. Fmap is the value at x of the map whose fixed points solve the distribution law x/(1 − x) = lam·exp(−u(1 − 2x)). psi is the Gibbs energy of crystal and gas per mole of sites, measured from pure Si and divided by RT. The theorems take eS, eG, ew, x, u and lam positive.
-/

open Real

namespace GermaniumBetweenChlorideGasAndSige

/-- Replacing Si by Ge on a site with m Ge neighbours and 4 − m Si neighbours changes the sum of its four bond terms by 2·eG − 2·eS + 4·ew·(1 − m/2). -/
theorem bond_energy_change_on_replacing_si_by_ge (eS eG ew m eSG : ℝ) (heS : 0 < eS) (heG : 0 < eG) (hew : 0 < ew)
    (eeSG : eSG = ew + (eS + eG) / 2) :
    (4 - m) * eSG + m * eG - (4 - m) * eS - m * eSG = 2 * eG - 2 * eS + 4 * ew * (1 - m / 2) := by
  subst eeSG
  ring

/-- At fixed u and lam, the map Fmap = 1/(1 + exp(u(1 − 2x))/lam) has the derivative 2u·Fmap·(1 − Fmap) with respect to x. -/
theorem slope_of_composition_fixed_point_map (x u lam Fmap : ℝ) (hx : 0 < x) (hu : 0 < u) (hlam : 0 < lam)
    (eFmap : Fmap = 1 / (1 + exp (u * (1 - 2 * x)) / lam)) :
    deriv (fun x ↦ 1 / (1 + exp (u * (1 - 2 * x)) / lam)) x = 2 * u * Fmap * (1 - Fmap) := by
  subst eFmap
  have hder : HasDerivAt (fun x ↦ 1 / (1 + exp (u * (1 - 2 * x)) / lam)) _ x :=
    (hasDerivAt_const _ 1).fun_div ((((((hasDerivAt_id' _).const_mul 2).const_sub 1).const_mul u).exp.div_const lam).const_add 1) (by positivity)
  rw [hder.deriv]
  field_simp
  ring

/-- For a periodic two-site cell whose states SiSi, SiGe or GeSi, and GeGe have energies 0, u − ln lam and −2 ln lam in units of RT (gas included) and total probabilities (1 − x)², 2x(1 − x) and x², the Gibbs energy per site over RT, mixing entropy included, equals the regular-solution expression psi = −x ln lam + u·x(1 − x) + x ln x + (1 − x) ln(1 − x). -/
theorem random_two_site_cell_has_regular_solution_gibbs_energy (x u lam psi : ℝ) (hx : 0 < x) (hu : 0 < u) (hlam : 0 < lam)
    (epsi : psi = (-x) * log lam + u * x * (1 - x) + x * log x + (1 - x) * log (1 - x)) :
    ((1 - x) ^ 2 * 2 * log (1 - x) + 2 * x * (1 - x) * (u - log lam + log x + log (1 - x)) + x ^ 2 * (2 * log x - 2 * log lam)) / 2 = psi := by
  subst epsi
  ring

end GermaniumBetweenChlorideGasAndSige
